import Mathlib

/-!
# Planar undulator radiation: on-axis integrand, interference phase and aberration

An electron with Lorentz factor γ ≫ 1 follows a prescribed classical orbit through a planar undulator with NN periods and deflection parameter k. Its far-field radiation is treated to leading order in 1/γ. With p the undulator phase (2π × axial position/period length), its transverse velocity over c is β_X = (k/γ) sin p; β_Z is the axial counterpart. The on-axis radiation integral contains the derivative of V_X = −β_X/(1−β_Z) = −2γk sin p/(1+k²sin²p).

For harmonic number nn, angular frequency ω and small observation angle θ, the scaled detuning is v = π·nn·NN·(ω/(nn·ω₁)−1) and the scaled squared angle is w = π·nn·NN·γ²θ²/D. Here D = 1+k²/2 and ω₁ is the on-axis fundamental. Arrival time advances by T = (2π/ω₁)(1+γ²θ²/D) per period.

In a frame moving along the axis at speed bb·c, aberration gives cos θ* = (y−bb)/(1−bb·y), where y = cos θ.
-/

open Real

namespace PlanarUndulatorRadiationOnAxisIntegrand

/-- For positive k and p, the derivative of V_X/γ = −2k sin p/(1 + k² sin²p) with respect to the undulator phase p is −2k cos p (1 − k² sin²p)/(1 + k² sin²p)². -/
theorem on_axis_radiation_factor_phase_derivative (p k : ℝ) (hp : 0 < p) (hk : 0 < k) (hne : 1 + k ^ 2 * (sin p) ^ 2 ≠ 0)
    (hne1 : (1 + k ^ 2 * (sin p) ^ 2) ^ 2 ≠ 0) :
    deriv (fun p ↦ (-2) * k * sin p / (1 + k ^ 2 * (sin p) ^ 2)) p = (-2) * k * cos p * (1 - k ^ 2 * (sin p) ^ 2) / (1 + k ^ 2 * (sin p) ^ 2) ^ 2 := by
  have hder : HasDerivAt (fun p ↦ (-2) * k * sin p / (1 + k ^ 2 * (sin p) ^ 2)) _ p :=
    ((hasDerivAt_id' _).sin.const_mul ((-2) * k)).fun_div ((((hasDerivAt_id' _).sin.fun_pow 2).const_mul (k ^ 2)).const_add 1) hne
  rw [hder.deriv]
  ring

/-- For positive v, w, nn and NN, the interference phase NN·ωT/2, written as π·nn·NN·(1 + v/(π·nn·NN))·(1 + w/(π·nn·NN)), equals π·nn·NN + v + w + v·w/(π·nn·NN). -/
theorem interference_phase_in_scaled_detuning_and_angle (v w nn NN : ℝ) (hv : 0 < v) (hw : 0 < w) (hnn : 0 < nn) (hNN : 0 < NN) :
    π * nn * NN * (1 + v / (π * nn * NN)) * (1 + w / (π * nn * NN)) = π * nn * NN + v + w + v * w / (π * nn * NN) := by
  field_simp
  ring

/-- For positive bb ≠ 1, the derivative of the moving-frame direction cosine (y − bb)/(1 − bb·y) with respect to the laboratory direction cosine y is (1 + bb)/(1 − bb) in the forward direction y = 1. -/
theorem aberration_cosine_derivative_on_axis (bb : ℝ) (hbb : 0 < bb) (hne : 1 - bb * 1 ≠ 0) (hne1 : 1 - bb ≠ 0) :
    deriv (fun y ↦ (y - bb) / (1 - bb * y)) 1 = (1 + bb) / (1 - bb) := by
  have hder : HasDerivAt (fun y ↦ (y - bb) / (1 - bb * y)) _ 1 :=
    ((hasDerivAt_id' _).sub_const bb).fun_div (((hasDerivAt_id' _).const_mul bb).const_sub 1) (by positivity)
  rw [hder.deriv]
  field_simp
  ring

end PlanarUndulatorRadiationOnAxisIntegrand
